import Mathlib

/-!
# Parabolic oxidation of silicon in oxygen with trichloroethane

Silicon oxidises in oxygen with added trichloroethane, which burns to CO₂ and HCl. Part of the HCl reacts: 4 HCl + O₂ → 2 H₂O + 2 Cl₂. The gas is ideal, at fixed temperature and pressure. O₂ and water act independently, each dissolving in proportion to its partial pressure; the other gases are inert.

For one oxidant, x is the oxide thickness, Dd the diffusivity, kk the interface rate constant, and Cs and Ci the concentrations in the oxide at its outer surface and at the silicon interface.

h is the moles of HCl delivered per mole of feed, a the fraction of it converted, g the moles of CO₂ per mole of HCl delivered (2/3 here), and w the parabolic constant in pure steam divided by that in pure oxygen. ratio is the parabolic constant in the mixture divided by that in pure oxygen, Q a prescribed value of it, and aR the matching conversion.
-/

open Real

namespace ParabolicOxidationOfSiliconInOxygen

/-- With the interface concentration Ci = Cs/(1 + kk·x/Dd), the diffusive flux of the oxidant through the oxide equals its reaction rate per unit area at the silicon interface. -/
theorem diffusive_flux_eq_interface_reaction_rate (x Dd kk Cs Ci : ℝ) (hx : 0 < x) (hDd : 0 < Dd) (hkk : 0 < kk) (hCs : 0 < Cs)
    (eCi : Ci = Cs / (1 + kk * x / Dd)) :
    Dd * (Cs - Ci) / x = kk * Ci := by
  subst eCi
  field_simp
  ring

/-- With the same interface concentration, the reaction rate per unit area is Dd·Cs/(x + Dd/kk). -/
theorem interface_reaction_rate_eq_of_thickness (x Dd kk Cs Ci : ℝ) (hx : 0 < x) (hDd : 0 < Dd) (hkk : 0 < kk) (hCs : 0 < Cs)
    (eCi : Ci = Cs / (1 + kk * x / Dd)) :
    kk * Ci = Dd * Cs / (x + Dd / kk) := by
  subst eCi
  field_simp
  ring

/-- The parabolic constant relative to pure oxygen, given by the oxygen and water content of the gas, equals 1 + h(aw/2 − 1 − g)/(1 + (g − a/4)h). -/
theorem parabolic_constant_ratio_closed_form (h a w g ratio : ℝ) (hh : 0 < h) (ha : 0 < a) (hw : 0 < w) (hg : 0 < g)
    (hne : 1 + g * h - a * h / 4 ≠ 0) (hne1 : 1 + (g - a / 4) * h ≠ 0)
    (eratio : ratio = (1 - h - a * h / 4 + w * a * h / 2) / (1 + g * h - a * h / 4)) :
    ratio = 1 + h * (a * w / 2 - 1 - g) / (1 + (g - a / 4) * h) := by
  subst eratio
  grind

/-- At fixed conversion a, the derivative of the relative parabolic constant with respect to h at h = 0 is aw/2 − 1 − g. -/
theorem deriv_parabolic_constant_ratio_at_zero_hcl (a w g : ℝ) (ha : 0 < a) (hw : 0 < w) (hg : 0 < g) (hne : 1 + g * 0 - a * 0 / 4 ≠ 0) :
    deriv (fun h ↦ (1 - h - a * h / 4 + w * a * h / 2) / (1 + g * h - a * h / 4)) 0 = a * w / 2 - 1 - g := by
  have hder : HasDerivAt (fun h ↦ (1 - h - a * h / 4 + w * a * h / 2) / (1 + g * h - a * h / 4)) _ 0 :=
    ((((hasDerivAt_id' _).const_sub 1).fun_sub (((hasDerivAt_id' _).const_mul a).div_const 4)).fun_add (((hasDerivAt_id' _).const_mul (w * a)).div_const 2)).fun_div ((((hasDerivAt_id' _).const_mul g).const_add 1).fun_sub (((hasDerivAt_id' _).const_mul a).div_const 4)) (by positivity)
  rw [hder.deriv]
  ring

/-- At the conversion aR = (Q − 1 + h(1 + gQ))/(h(w/2 + (Q − 1)/4)), the relative parabolic constant equals Q. -/
theorem parabolic_constant_ratio_eq_at_matching_conversion (h w g Q aR : ℝ) (hh : 0 < h) (hw : 0 < w) (hg : 0 < g) (hQ : 0 < Q)
    (hne : h * (w / 2 + (Q - 1) / 4) ≠ 0) (hne1 : 1 + g * h - aR * h / 4 ≠ 0)
    (eaR : aR = (Q - 1 + h * (1 + g * Q)) / (h * (w / 2 + (Q - 1) / 4))) :
    (1 - h - aR * h / 4 + w * aR * h / 2) / (1 + g * h - aR * h / 4) = Q := by
  subst eaR
  grind

/-- At fixed h, the derivative of the relative parabolic constant with respect to the conversion a is h(2w(1 + gh) − (1 + g)h)/(4(1 + gh − ah/4)²). -/
theorem deriv_parabolic_constant_ratio_wrt_conversion (h a w g : ℝ) (hh : 0 < h) (ha : 0 < a) (hw : 0 < w) (hg : 0 < g)
    (hne : 1 + g * h - a * h / 4 ≠ 0) (hne1 : 4 * (1 + g * h - a * h / 4) ^ 2 ≠ 0) :
    deriv (fun a ↦ (1 - h - a * h / 4 + w * a * h / 2) / (1 + g * h - a * h / 4)) a = h * (2 * w * (1 + g * h) - (1 + g) * h) / (4 * (1 + g * h - a * h / 4) ^ 2) := by
  have hder : HasDerivAt (fun a ↦ (1 - h - a * h / 4 + w * a * h / 2) / (1 + g * h - a * h / 4)) _ a :=
    (((((hasDerivAt_id' _).mul_const h).div_const 4).const_sub (1 - h)).fun_add ((((hasDerivAt_id' _).const_mul w).mul_const h).div_const 2)).fun_div ((((hasDerivAt_id' _).mul_const h).div_const 4).const_sub (1 + g * h)) hne
  rw [hder.deriv]
  field_simp
  ring

end ParabolicOxidationOfSiliconInOxygen
